import Mathlib

/-!
# Electromigration drift and back-flow in stripes of two lengths

An electric current drives atoms along a metal stripe from cathode to anode, and a stress gradient drives them back. In the steady state the stress, positive in tension, falls linearly from zero at the cathode edge to minus a threshold stress at the anode.

In the first theorem, two parallel paths have cross-section fractions f1, f2, diffusivities d1, d2 and charge numbers −z1, −z2; q is elementary charge × resistivity × current density, and g is the stress-gradient force on an atom. Forces count positive towards the cathode.

In the second, x is the distance from the cathode edge, a the stripe length, g the threshold stress, p the atomic volume, q the electromigration force towards the anode, and m the effective diffusivity divided by kT.

In the others, two stripes under equal conditions have lengths a, b and edge velocities u, w.
-/

open Real

namespace ElectromigrationDriftAndBackFlowIn

/-- Diffusivity times force, weighted by cross-section fraction and summed over two paths with a common stress gradient, takes the form for a single path. Its diffusivity is the weighted sum f1·d1 + f2·d2, and its charge number is the mean of −z1 and −z2 with weights f1·d1 and f2·d2. -/
theorem two_path_flux_eq_single_path_flux (g q f1 f2 d1 d2 z1 z2 : ℝ) (hg : 0 < g) (hq : 0 < q) (hf1 : 0 < f1) (hf2 : 0 < f2)
    (hd1 : 0 < d1) (hd2 : 0 < d2) (hz1 : 0 < z1) (hz2 : 0 < z2) :
    f1 * d1 * ((-z1) * q + g) + f2 * d2 * ((-z2) * q + g) = (f1 * d1 + f2 * d2) * ((-(f1 * d1 * z1 + f2 * d2 * z2)) / (f1 * d1 + f2 * d2) * q + g) := by
  field_simp
  ring

/-- For the linear stress profile −g·x/a, the edge velocity, mobility m times the total force on an atom, equals m·q·(1 − Lc/a) with Lc = p·g/q. -/
theorem edge_velocity_of_linear_stress (x a g q m p : ℝ) (hx : 0 < x) (ha : 0 < a) (hg : 0 < g) (hq : 0 < q) (hm : 0 < m)
    (hp : 0 < p) :
    m * (q + p * deriv (fun x ↦ (-g) * x / a) x) = m * q * (1 - p * g / q / a) := by
  have hder : HasDerivAt (fun x ↦ (-g) * x / a) _ x :=
    ((hasDerivAt_id' _).const_mul (-g)).div_const a
  rw [hder.deriv]
  field_simp
  ring

/-- The edge velocity without back-flow, (b·w − a·u)/(b − a), has the derivative −a/(b − a) with respect to the velocity u of the first stripe. -/
theorem deriv_backflow_free_velocity_wrt_first_velocity (a b u w : ℝ) (ha : 0 < a) (hb : 0 < b) (hu : 0 < u) (hw : 0 < w) (hne : b - a ≠ 0) :
    deriv (fun u ↦ (b * w - a * u) / (b - a)) u = (-a) / (b - a) := by
  have hder : HasDerivAt (fun u ↦ (b * w - a * u) / (b - a)) _ u :=
    (((hasDerivAt_id' _).const_mul a).const_sub (b * w)).div_const (b - a)
  rw [hder.deriv]
  ring

/-- The edge velocity without back-flow, (b·w − a·u)/(b − a), has the derivative b/(b − a) with respect to the velocity w of the second stripe. -/
theorem deriv_backflow_free_velocity_wrt_second_velocity (a b u w : ℝ) (ha : 0 < a) (hb : 0 < b) (hu : 0 < u) (hw : 0 < w) (hne : b - a ≠ 0) :
    deriv (fun w ↦ (b * w - a * u) / (b - a)) w = b / (b - a) := by
  have hder : HasDerivAt (fun w ↦ (b * w - a * u) / (b - a)) _ w :=
    (((hasDerivAt_id' _).const_mul b).sub_const (a * u)).div_const (b - a)
  rw [hder.deriv]
  ring

/-- The critical length, at which back-flow brings the edge to rest, is a·b·(u − w)/(a·u − b·w). Its derivative with respect to the velocity u of the first stripe is −a·b·(b − a)·w/(b·w − a·u)². -/
theorem deriv_critical_length_wrt_first_velocity (a b u w : ℝ) (ha : 0 < a) (hb : 0 < b) (hu : 0 < u) (hw : 0 < w)
    (hne : a * u - b * w ≠ 0) (hne1 : (b * w - a * u) ^ 2 ≠ 0) :
    deriv (fun u ↦ a * b * (u - w) / (a * u - b * w)) u = (-a) * b * (b - a) * w / (b * w - a * u) ^ 2 := by
  have hder : HasDerivAt (fun u ↦ a * b * (u - w) / (a * u - b * w)) _ u :=
    (((hasDerivAt_id' _).sub_const w).const_mul (a * b)).fun_div (((hasDerivAt_id' _).const_mul a).sub_const (b * w)) hne
  rw [hder.deriv]
  ring

/-- The critical length a·b·(u − w)/(a·u − b·w), at which back-flow brings the edge to rest, has the derivative a·b·(b − a)·u/(b·w − a·u)² with respect to the velocity w of the second stripe. -/
theorem deriv_critical_length_wrt_second_velocity (a b u w : ℝ) (ha : 0 < a) (hb : 0 < b) (hu : 0 < u) (hw : 0 < w)
    (hne : a * u - b * w ≠ 0) (hne1 : (b * w - a * u) ^ 2 ≠ 0) :
    deriv (fun w ↦ a * b * (u - w) / (a * u - b * w)) w = a * b * (b - a) * u / (b * w - a * u) ^ 2 := by
  have hder : HasDerivAt (fun w ↦ a * b * (u - w) / (a * u - b * w)) _ w :=
    (((hasDerivAt_id' _).const_sub u).const_mul (a * b)).fun_div (((hasDerivAt_id' _).const_mul b).const_sub (a * u)) hne
  rw [hder.deriv]
  ring

end ElectromigrationDriftAndBackFlowIn
